import Mathlib

/-!
# Derivatives of the Weibull log-likelihood for oxide lifetimes

HfO₂ gate stacks of equal area are stressed identically until they fail. Their lifetimes t are taken as independent, with Weibull distribution F = 1 − exp[−(t/η)^β], where β is the slope and η the characteristic lifetime. With a reference time t₀, the symbol x is the log lifetime ln(t/t₀) of one stack, uu is the location parameter u = ln(η/t₀), and sg is the scale parameter σ = 1/β > 0; log is the natural logarithm. Writing z = (x − u)/σ, one stack's log-likelihood is ℓ = −ln σ + z − e^z. The theorems give its partial derivatives with respect to u and σ. The expected products of these derivatives form the Fisher matrix, from which the sampling errors of the fitted parameters follow.
-/

open Real

namespace DerivativesOfTheWeibullLogLikelihood

/-- At fixed x and σ > 0, the derivative of one stack's log-likelihood with respect to the location parameter u is (e^z − 1)/σ, where z = (x − u)/σ. -/
theorem log_likelihood_deriv_location (sg x uu : ℝ) (hsg : 0 < sg) :
    deriv (fun uu ↦ (-log sg) + (x - uu) / sg - exp ((x - uu) / sg)) uu = (exp ((x - uu) / sg) - 1) / sg := by
  have hder : HasDerivAt (fun uu ↦ (-log sg) + (x - uu) / sg - exp ((x - uu) / sg)) _ uu :=
    ((((hasDerivAt_id' _).const_sub x).div_const sg).const_add (-log sg)).fun_sub (((hasDerivAt_id' _).const_sub x).div_const sg).exp
  rw [hder.deriv]
  ring

/-- At fixed x and u, the derivative of one stack's log-likelihood with respect to the scale parameter σ > 0 is [z(e^z − 1) − 1]/σ, where z = (x − u)/σ. -/
theorem log_likelihood_deriv_scale (sg x uu : ℝ) (hsg : 0 < sg) :
    deriv (fun sg ↦ (-log sg) + (x - uu) / sg - exp ((x - uu) / sg)) sg = ((x - uu) / sg * (exp ((x - uu) / sg) - 1) - 1) / sg := by
  have hder : HasDerivAt (fun sg ↦ (-log sg) + (x - uu) / sg - exp ((x - uu) / sg)) _ sg :=
    (((hasDerivAt_id' _).log (by positivity)).fun_neg.fun_add ((hasDerivAt_const _ (x - uu)).fun_div (hasDerivAt_id' _) (by positivity))).fun_sub ((hasDerivAt_const _ (x - uu)).fun_div (hasDerivAt_id' _) (by positivity)).exp
  rw [hder.deriv]
  ring

end DerivativesOfTheWeibullLogLikelihood
